import Mathlib

/-!
# Quality factor and self-resonance of a spiral inductor with shunt capacitance

A spiral coil is modelled as a resistance r in series with an inductance l, this branch being shunted by a capacitance cs. The elements are linear and independent of frequency. The coil is driven sinusoidally at angular frequency w, and i0 is the peak current amplitude in the series branch. All five quantities are positive.

The following expressions from circuit analysis are taken as given. The period-averaged magnetic energy is W_m = l·i0²/4, and the period-averaged electric energy is W_e = cs·(r² + w²·l²)·i0²/4. The quality factor Q = Im Z/Re Z, with Z the terminal impedance, is Q = (w·l/r)(1 − κ − w²·l·cs), where κ = r²·cs/l. Write S = 1/(l·cs) − r²/l². When positive, S is the square of the self-resonant angular frequency, the nonzero angular frequency at which Im Z vanishes.
-/

open Real

namespace QualityFactorAndSelfResonanceOf

/-- The ratio W_e/W_m of the average electric energy to the average magnetic energy equals r²·cs/l + w²·l·cs, independent of the current amplitude. -/
theorem electric_to_magnetic_energy_ratio (r l cs w i0 : ℝ) (hr : 0 < r) (hl : 0 < l) (hcs : 0 < cs) (hw : 0 < w) (hi0 : 0 < i0) :
    cs * (r ^ 2 + w ^ 2 * l ^ 2) * i0 ^ 2 / 4 / (l * i0 ^ 2 / 4) = r ^ 2 * cs / l + w ^ 2 * l * cs := by
  field_simp

/-- The two expressions (1 − κ)/(l·cs) and 1/(l·cs) − r²/l² for S, the squared self-resonant angular frequency when positive, are equal. -/
theorem self_resonant_frequency_squared_forms_agree (r l cs : ℝ) (hr : 0 < r) (hl : 0 < l) (hcs : 0 < cs) :
    (1 - r ^ 2 * cs / l) / (l * cs) = 1 / (l * cs) - r ^ 2 / l ^ 2 := by
  field_simp

/-- For S ≠ 0, the quality factor can be written as Q = (w·l/r)(1 − κ)(1 − w²/S). -/
theorem quality_factor_factored_form (r l cs w : ℝ) (hr : 0 < r) (hl : 0 < l) (hcs : 0 < cs) (hw : 0 < w)
    (hne : 1 / (l * cs) - r ^ 2 / l ^ 2 ≠ 0) :
    w * l / r * (1 - r ^ 2 * cs / l) * (1 - w ^ 2 / (1 / (l * cs) - r ^ 2 / l ^ 2)) = w * l / r * (1 - r ^ 2 * cs / l - w ^ 2 * l * cs) := by
  grind

/-- For S ≠ 0, the derivative of the quality factor with respect to the angular frequency is dQ/dw = (l/r)(1 − κ)(1 − 3w²/S). -/
theorem quality_factor_derivative_in_angular_frequency (r l cs w : ℝ) (hr : 0 < r) (hl : 0 < l) (hcs : 0 < cs) (hw : 0 < w)
    (hne : 1 / (l * cs) - r ^ 2 / l ^ 2 ≠ 0) :
    deriv (fun w ↦ w * l / r * (1 - r ^ 2 * cs / l - w ^ 2 * l * cs)) w = l / r * (1 - r ^ 2 * cs / l) * (1 - 3 * w ^ 2 / (1 / (l * cs) - r ^ 2 / l ^ 2)) := by
  have hder : HasDerivAt (fun w ↦ w * l / r * (1 - r ^ 2 * cs / l - w ^ 2 * l * cs)) _ w :=
    (((hasDerivAt_id' _).mul_const l).div_const r).fun_mul (((((hasDerivAt_id' _).fun_pow 2).mul_const l).mul_const cs).const_sub (1 - r ^ 2 * cs / l))
  rw [hder.deriv]
  grind

end QualityFactorAndSelfResonanceOf
